import Mathlib

/-!
# Hydrogen release and recapture at gallium vacancies in GaN

In a GaN channel under constant stress and temperature, n is the density of gallium vacancies that each hold one hydrogen atom at time t = 0. No vacancies are bare and no hydrogen is free at that time, and no hydrogen enters or leaves. A hydrogenated vacancy releases its atom with probability k per unit time.

If free hydrogen mixes, the density N of bare vacancies obeys dN/dt = k(n − N) − rN², with recapture coefficient r. Then s = √(1 + 4rn/k), A is the plateau of N, and g is the final relaxation rate sk times A, divided by the initial slope kn.

If each atom instead stays beside its own vacancy, it returns with probability q per unit time, and Ng is the density of bare vacancies at time t.
-/

open Real

namespace HydrogenReleaseAndRecaptureAtGallium

/-- If each hydrogen atom can return only to its own vacancy, the exponential expression for the density of bare vacancies satisfies the rate equation with release k(n − Ng) and return q Ng at every time t > 0. -/
theorem bare_vacancy_rate_equation_for_return_to_own_vacancy (k n t q Ng : ℝ) (hk : 0 < k) (hn : 0 < n) (ht : 0 < t) (hq : 0 < q)
    (eNg : Ng = k * n / (k + q) * (1 - exp ((-(k + q)) * t))) :
    deriv (fun t ↦ k * n / (k + q) * (1 - exp ((-(k + q)) * t))) t = k * (n - Ng) - q * Ng := by
  subst eNg
  have hder : HasDerivAt (fun t ↦ k * n / (k + q) * (1 - exp ((-(k + q)) * t))) _ t :=
    (((hasDerivAt_id' _).const_mul (-(k + q))).exp.const_sub 1).const_mul (k * n / (k + q))
  rw [hder.deriv]
  field_simp
  ring

/-- The closed expression for the density of bare vacancies with recapture of mixed hydrogen, 2n(1 − e^(−skt)) / (s + 1 + (s − 1)e^(−skt)), is zero at t = 0. -/
theorem bare_vacancy_density_with_mixing_zero_at_start (k r n : ℝ) (hk : 0 < k) (hr : 0 < r) (hn : 0 < n)
    (hne : √(1 + 4 * r * n / k) + 1 + (√(1 + 4 * r * n / k) - 1) * exp ((-√(1 + 4 * r * n / k)) * k * 0) ≠ 0) :
    2 * n * (1 - exp ((-√(1 + 4 * r * n / k)) * k * 0)) / (√(1 + 4 * r * n / k) + 1 + (√(1 + 4 * r * n / k) - 1) * exp ((-√(1 + 4 * r * n / k)) * k * 0)) = 0 := by
  norm_num

/-- The relaxation rate of the rate equation linearised at the plateau, k + 2rA, equals sk. -/
theorem linearised_relaxation_rate_at_plateau_eq_s_mul_k (k r n s A : ℝ) (hk : 0 < k) (hr : 0 < r) (hn : 0 < n) (es : s = √(1 + 4 * r * n / k))
    (eA : A = k * (s - 1) / (2 * r)) :
    k + 2 * r * A = s * k := by
  subst eA es
  field_simp
  ring

/-- The number s equals g/(2 − g), where g combines the final relaxation rate, the plateau and the initial slope of the bare-vacancy density. -/
theorem s_from_final_rate_plateau_and_initial_slope (k r n s A g : ℝ) (hk : 0 < k) (hr : 0 < r) (hn : 0 < n) (hne : 2 - g ≠ 0)
    (es : s = √(1 + 4 * r * n / k)) (eA : A = k * (s - 1) / (2 * r))
    (eg : g = s * k * A / (k * n)) :
    g / (2 - g) = s := by
  subst eg eA es
  grind

end HydrogenReleaseAndRecaptureAtGallium
